import Mathlib

/-!
# Slope and direction of the boundary between two compounds in a chemical potential diagram

Two compounds of the components A, B and C, numbered 1 and 2, are considered at constant temperature and pressure. Each has a fixed composition, and interfaces and strain contribute no energy. Per C atom, compound 1 contains a1 atoms of A and b1 atoms of B, and its Gibbs energy of formation is g1; a2, b2 and g2 are the same quantities for compound 2. The chemical potentials per atom are x for A and y for B, counted from the same reference states as the Gibbs energies. Reservoirs fix x and y, while the number of C atoms is fixed. The grand potential per C atom is then g1 − a1·x − b1·y for compound 1 and g2 − a2·x − b2·y for compound 2. The two compounds can coexist only where these are equal. The real number s scales a displacement in the (x, y) plane.
-/

open Real

namespace SlopeAndDirectionOfTheBoundary

/-- If b1 and b2 differ, the chemical potential of B on the line of equal grand potentials, (g1 − g2 − (a1 − a2)·x)/(b1 − b2), has the derivative −(a1 − a2)/(b1 − b2) with respect to the chemical potential x of A. -/
theorem slope_of_coexistence_line (a1 b1 a2 b2 g1 g2 x : ℝ) (hne : b1 - b2 ≠ 0) :
    deriv (fun x ↦ (g1 - g2 - (a1 - a2) * x) / (b1 - b2)) x = (-(a1 - a2)) / (b1 - b2) := by
  have hder : HasDerivAt (fun x ↦ (g1 - g2 - (a1 - a2) * x) / (b1 - b2)) _ x :=
    (((hasDerivAt_id' _).const_mul (a1 - a2)).const_sub (g1 - g2)).div_const (b1 - b2)
  rw [hder.deriv]
  ring

/-- Shifting the chemical potentials (x, y) by s·(b1 − b2, a2 − a1) leaves the difference between the grand potentials per C atom of the two compounds unchanged. -/
theorem grand_potential_difference_unchanged_along_boundary_direction (a1 b1 a2 b2 g1 g2 x y s : ℝ) :
    g1 - a1 * (x + s * (b1 - b2)) - b1 * (y + s * (a2 - a1)) - (g2 - a2 * (x + s * (b1 - b2)) - b2 * (y + s * (a2 - a1))) = g1 - a1 * x - b1 * y - (g2 - a2 * x - b2 * y) := by
  ring

end SlopeAndDirectionOfTheBoundary
